import Mathlib

/-!
# Vaporisation of MoO₃ in humid gas: how molybdenum divides between hydroxide and trimer

Solid MoO₃ of activity act (1 when pure) equilibrates with an ideal gas containing water at partial pressure pv. It vaporises only as the hydroxide MoO₂(OH)₂ and the trimer (MoO₃)₃, with dimensionless equilibrium constants k1 and k3 per mole of product. With standard pressure ps, their pressures are k1·act·pv and k3·act³·ps. The hydroxide's share of the gaseous molybdenum is fs, counting three atoms per trimer; pc = 3·k3·ps/k1 is the threshold water pressure.

In a transpiration cell at total pressure P, molybdenum-free feed gas with water mole fraction xs equilibrates with the pure solid. Per mole of feed, z1 moles of hydroxide and z3 moles of trimer form, leaving xs−z1 moles of water in 1+z3 moles of gas. The equilibrium trimer mole fraction is s = k3·ps/P, so 3·s/k1 is pc/P.
-/

open Real

namespace VaporisationOfMooInHumidGas

/-- Over the pure solid at water pressure pc, the hydroxide carries half of the molybdenum in the gas. -/
theorem hydroxide_share_half_at_threshold (k1 k3 ps pc : ℝ) (hk1 : 0 < k1) (hk3 : 0 < k3) (hps : 0 < ps)
    (epc : pc = 3 * k3 * ps / k1) :
    k1 * 1 * pc / (k1 * 1 * pc + 3 * k3 * 1 ^ 3 * ps) = 1 / 2 := by
  subst epc
  field_simp
  ring

/-- Over the pure solid at water pressure pc/3, the hydroxide carries one quarter of the molybdenum in the gas. -/
theorem hydroxide_share_quarter_at_third_of_threshold (k1 k3 ps pc : ℝ) (hk1 : 0 < k1) (hk3 : 0 < k3) (hps : 0 < ps)
    (epc : pc = 3 * k3 * ps / k1) :
    k1 * 1 * (pc / 3) / (k1 * 1 * (pc / 3) + 3 * k3 * 1 ^ 3 * ps) = 1 / 4 := by
  subst epc
  field_simp
  ring

/-- Over a solid of activity act, the hydroxide's share of the molybdenum in the gas is pv/(pv + act²·pc). -/
theorem hydroxide_share_in_terms_of_threshold_and_activity (k1 k3 pv ps act fs pc : ℝ) (hk1 : 0 < k1) (hk3 : 0 < k3) (hpv : 0 < pv) (hps : 0 < ps)
    (hact : 0 < act) (efs : fs = k1 * act * pv / (k1 * act * pv + 3 * k3 * act ^ 3 * ps))
    (epc : pc = 3 * k3 * ps / k1) :
    fs = pv / (pv + act ^ 2 * pc) := by
  subst epc efs
  field_simp

/-- Over the pure solid at water pressure pc/9, the hydroxide carries one tenth of the molybdenum in the gas. -/
theorem hydroxide_share_tenth_at_ninth_of_threshold (k1 k3 ps pc : ℝ) (hk1 : 0 < k1) (hk3 : 0 < k3) (hps : 0 < ps)
    (epc : pc = 3 * k3 * ps / k1) :
    k1 * 1 * (pc / 9) / (k1 * 1 * (pc / 9) + 3 * k3 * 1 ^ 3 * ps) = 1 / 10 := by
  subst epc
  field_simp
  ring

/-- Over the pure solid at water pressure 9·pc, the hydroxide carries nine tenths of the molybdenum in the gas. -/
theorem hydroxide_share_nine_tenths_at_nine_times_threshold (k1 k3 ps pc : ℝ) (hk1 : 0 < k1) (hk3 : 0 < k3) (hps : 0 < ps)
    (epc : pc = 3 * k3 * ps / k1) :
    k1 * 1 * (9 * pc) / (k1 * 1 * (9 * pc) + 3 * k3 * 1 ^ 3 * ps) = 9 / 10 := by
  subst epc
  field_simp
  ring

/-- Over the pure solid, pv times the derivative with respect to pv of the logarithm of the molybdenum-weighted pressure k1·pv + 3·k3·ps equals the hydroxide share pv/(pv + pc). -/
theorem log_slope_of_weighted_pressure_eq_hydroxide_share (k1 k3 pv ps pc : ℝ) (hk1 : 0 < k1) (hk3 : 0 < k3) (hpv : 0 < pv) (hps : 0 < ps)
    (epc : pc = 3 * k3 * ps / k1) :
    pv * deriv (fun pv ↦ log (k1 * pv + 3 * k3 * ps)) pv = pv / (pv + pc) := by
  subst epc
  have hder : HasDerivAt (fun pv ↦ log (k1 * pv + 3 * k3 * ps)) _ pv :=
    (((hasDerivAt_id' _).const_mul k1).add_const (3 * k3 * ps)).log (by positivity)
  rw [hder.deriv]
  field_simp

/-- With the equilibrium pressures over the solid, the reaction quotient of (MoO₃)₃ + 3 H₂O ⇌ 3 MoO₂(OH)₂ equals k1³/k3 at any positive activity and water pressure. -/
theorem gas_reaction_quotient_independent_of_activity_and_humidity (k1 k3 pv ps act : ℝ) (hk1 : 0 < k1) (hk3 : 0 < k3) (hpv : 0 < pv) (hps : 0 < ps)
    (hact : 0 < act) :
    (k1 * act * pv) ^ 3 * ps / (k3 * act ^ 3 * ps * pv ^ 3) = k1 ^ 3 / k3 := by
  field_simp

/-- If z1 = xs·k1/(1 + k1) moles of hydroxide form per mole of feed, the ratio of hydroxide to remaining water is k1. -/
theorem hydroxide_amount_satisfies_equilibrium (k1 xs z1 : ℝ) (hk1 : 0 < k1) (hxs : 0 < xs) (hne : xs - z1 ≠ 0)
    (ez1 : z1 = xs * k1 / (1 + k1)) :
    z1 / (xs - z1) = k1 := by
  subst ez1
  field_simp
  ring

/-- If z3 = s/(1 − s) moles of trimer form per mole of feed, the mole fraction of trimer in the gas is s. -/
theorem trimer_amount_gives_equilibrium_mole_fraction (s z3 : ℝ) (hs : 0 < s) (hne : 1 - s ≠ 0) (hne1 : 1 + z3 ≠ 0) (ez3 : z3 = s / (1 - s)) :
    z3 / (1 + z3) = s := by
  subst ez3
  field_simp
  ring

/-- With the equilibrium amounts of hydroxide and trimer, the mole fraction of water over the solid is that of the feed multiplied by (1 − s)/(1 + k1). -/
theorem water_mole_fraction_after_equilibration (k1 s xs z1 z3 : ℝ) (hk1 : 0 < k1) (hs : 0 < s) (hxs : 0 < xs) (hne : 1 - s ≠ 0)
    (hne1 : 1 + z3 ≠ 0) (ez1 : z1 = xs * k1 / (1 + k1)) (ez3 : z3 = s / (1 - s)) :
    (xs - z1) / (1 + z3) = xs * (1 - s) / (1 + k1) := by
  subst ez3 ez1
  field_simp
  ring

/-- With the equilibrium amounts, the ratio of molybdenum in the hydroxide to molybdenum in the trimer equals the feed's water mole fraction xs divided by its threshold value (3·s/k1)·(1 + k1)/(1 − s). -/
theorem molybdenum_ratio_eq_feed_humidity_over_feed_threshold (k1 s xs z1 z3 : ℝ) (hk1 : 0 < k1) (hs : 0 < s) (hxs : 0 < xs) (hne : 1 - s ≠ 0)
    (hne1 : 3 * z3 ≠ 0) (hne2 : 3 * s / k1 * (1 + k1) / (1 - s) ≠ 0)
    (ez1 : z1 = xs * k1 / (1 + k1)) (ez3 : z3 = s / (1 - s)) :
    z1 / (3 * z3) = xs / (3 * s / k1 * (1 + k1) / (1 - s)) := by
  subst ez3 ez1
  field_simp

/-- At the threshold, the combined mole fraction (3·s/k1)·(1 + k1) of water and hydroxide plus the trimer's s equals the water mole fraction 3·s/k1 plus four times the trimer's. -/
theorem sum_of_reactive_mole_fractions_at_threshold (k1 s : ℝ) (hk1 : 0 < k1) (hs : 0 < s) :
    3 * s / k1 * (1 + k1) + s = 3 * s / k1 + 4 * s := by
  field_simp
  ring

end VaporisationOfMooInHumidGas
